import Mathlib

/-!
# Voltage, electrostatic force and sensitivity of a condenser microphone with parasitic capacitance

A condenser microphone has a rigid, grounded diaphragm facing a charged backplate, as a parallel-plate capacitor without fringe field. The total charge on the backplate node stays fixed during the signal, and the response is quasi-static. x is the diaphragm's displacement from the bias point, positive towards the backplate. At the bias point, gs is the gap, us the voltage, cs the capacitance between diaphragm and backplate, and ks the slope of the elastic restoring force. ps is the fixed parasitic capacitance from backplate to ground, bs = ps/(cs + ps), and ars is the diaphragm area. qt is the total charge (cs + ps)·us; cx and ux are the diaphragm–backplate capacitance and the backplate voltage at displacement x. In the two-sided case, a second, identical backplate with its own fixed charge lies on the other side of the diaphragm.
-/

open Real

namespace VoltageElectrostaticForceAndSensitivityOf

/-- With the total charge fixed, the backplate voltage at displacement x is us·(1 − x/gs)/(1 − bs·x/gs). -/
theorem backplate_voltage_at_displacement (x gs us cs ps bs cx qt ux : ℝ) (hx : 0 < x) (hgs : 0 < gs) (hus : 0 < us) (hcs : 0 < cs)
    (hps : 0 < ps) (hne : 1 - x / gs ≠ 0) (hne1 : cx + ps ≠ 0) (hne2 : 1 - bs * x / gs ≠ 0)
    (ebs : bs = ps / (cs + ps)) (ecx : cx = cs / (1 - x / gs)) (eqt : qt = (cs + ps) * us)
    (eux : ux = qt / (cx + ps)) :
    ux = us * (1 - x / gs) / (1 - bs * x / gs) := by
  subst eux eqt ecx ebs
  grind

/-- The derivative of the backplate voltage with respect to displacement, at the bias point and with fixed total charge, is −(us/gs)·cs/(cs + ps). -/
theorem deriv_backplate_voltage_at_bias_point (gs us cs ps : ℝ) (hgs : 0 < gs) (hus : 0 < us) (hcs : 0 < cs) (hps : 0 < ps)
    (hne : cs / (1 - 0 / gs) + ps ≠ 0) (hne1 : 1 - 0 / gs ≠ 0) :
    deriv (fun x ↦ (cs + ps) * us / (cs / (1 - x / gs) + ps)) 0 = (-us) / gs * cs / (cs + ps) := by
  have hder : HasDerivAt (fun x ↦ (cs + ps) * us / (cs / (1 - x / gs) + ps)) _ 0 :=
    (hasDerivAt_const _ ((cs + ps) * us)).fun_div (((hasDerivAt_const _ cs).fun_div (((hasDerivAt_id' _).div_const gs).const_sub 1) (by positivity)).add_const ps) (by positivity)
  rw [hder.deriv]
  grind

/-- Take the field in the gap, relative to its bias-point value, as the linearised relative voltage divided by the relative gap. Its derivative with respect to displacement at the bias point is bs/gs. -/
theorem deriv_relative_field_at_bias_point (gs cs ps bs : ℝ) (hgs : 0 < gs) (hcs : 0 < cs) (hps : 0 < ps) (hne : 1 - 0 / gs ≠ 0)
    (ebs : bs = ps / (cs + ps)) :
    deriv (fun x ↦ (1 - (1 - ps / (cs + ps)) * x / gs) / (1 - x / gs)) 0 = bs / gs := by
  subst ebs
  have hder : HasDerivAt (fun x ↦ (1 - (1 - ps / (cs + ps)) * x / gs) / (1 - x / gs)) _ 0 :=
    ((((hasDerivAt_id' _).const_mul (1 - ps / (cs + ps))).div_const gs).const_sub 1).fun_div (((hasDerivAt_id' _).div_const gs).const_sub 1) (by positivity)
  rw [hder.deriv]
  ring

/-- With fixed total charge, the derivative of the electrostatic attraction with respect to displacement at the bias point is (cs·us²/gs²)·ps/(cs + ps). -/
theorem deriv_electrostatic_force_at_bias_point (gs us cs ps : ℝ) (hgs : 0 < gs) (hus : 0 < us) (hcs : 0 < cs) (hps : 0 < ps)
    (hne : 1 - 0 / gs ≠ 0) (hne1 : cs / (1 - 0 / gs) + ps ≠ 0) :
    deriv (fun x ↦ (cs / (1 - x / gs) * ((cs + ps) * us / (cs / (1 - x / gs) + ps))) ^ 2 / (2 * cs * gs)) 0 = cs * us ^ 2 / gs ^ 2 * ps / (cs + ps) := by
  have hder : HasDerivAt (fun x ↦ (cs / (1 - x / gs) * ((cs + ps) * us / (cs / (1 - x / gs) + ps))) ^ 2 / (2 * cs * gs)) _ 0 :=
    ((((hasDerivAt_const _ cs).fun_div (((hasDerivAt_id' _).div_const gs).const_sub 1) (by positivity)).fun_mul ((hasDerivAt_const _ ((cs + ps) * us)).fun_div (((hasDerivAt_const _ cs).fun_div (((hasDerivAt_id' _).div_const gs).const_sub 1) (by positivity)).add_const ps) (by positivity))).fun_pow 2).div_const (2 * cs * gs)
  rw [hder.deriv]
  grind

/-- The sensitivity expression with the softened stiffness ks − bs·cs·us²/gs² equals the one with the elastic stiffness ks and the parasitic capacitance multiplied by 1 − cs·us²/(ks·gs²). -/
theorem sensitivity_eq_form_with_reduced_parasitic_capacitance (gs ks us cs ps ars bs : ℝ) (hgs : 0 < gs) (hks : 0 < ks) (hus : 0 < us) (hcs : 0 < cs)
    (hps : 0 < ps) (hars : 0 < ars) (hne : gs * (ks - bs * cs * us ^ 2 / gs ^ 2) ≠ 0)
    (hne1 : cs + (1 - cs * us ^ 2 / (ks * gs ^ 2)) * ps ≠ 0) (ebs : bs = ps / (cs + ps)) :
    ars * us / (gs * (ks - bs * cs * us ^ 2 / gs ^ 2)) * cs / (cs + ps) = ars * us / (gs * ks) * cs / (cs + (1 - cs * us ^ 2 / (ks * gs ^ 2)) * ps) := by
  subst ebs
  field_simp
  ring

/-- For two identical backplates on opposite sides of the diaphragm, each with fixed total charge, the derivative of their voltage difference with respect to displacement at the bias point is −2·(us/gs)·cs/(cs + ps). -/
theorem deriv_differential_voltage_at_bias_point (gs us cs ps : ℝ) (hgs : 0 < gs) (hus : 0 < us) (hcs : 0 < cs) (hps : 0 < ps)
    (hne : cs / (1 - 0 / gs) + ps ≠ 0) (hne1 : 1 - 0 / gs ≠ 0)
    (hne2 : cs / (1 - (-0) / gs) + ps ≠ 0) (hne3 : 1 - (-0) / gs ≠ 0) :
    deriv (fun x ↦ (cs + ps) * us / (cs / (1 - x / gs) + ps) - (cs + ps) * us / (cs / (1 - (-x) / gs) + ps)) 0 = (-2) * us / gs * cs / (cs + ps) := by
  have hder : HasDerivAt (fun x ↦ (cs + ps) * us / (cs / (1 - x / gs) + ps) - (cs + ps) * us / (cs / (1 - (-x) / gs) + ps)) _ 0 :=
    ((hasDerivAt_const _ ((cs + ps) * us)).fun_div (((hasDerivAt_const _ cs).fun_div (((hasDerivAt_id' _).div_const gs).const_sub 1) (by positivity)).add_const ps) (by positivity)).fun_sub ((hasDerivAt_const _ ((cs + ps) * us)).fun_div (((hasDerivAt_const _ cs).fun_div (((hasDerivAt_id' _).fun_neg.div_const gs).const_sub 1) (by positivity)).add_const ps) (by positivity))
  rw [hder.deriv]
  grind

end VoltageElectrostaticForceAndSensitivityOf
